import Mathlib

/-!
# Field, charge and slewing time of a transistor collector at the Kirk limit

The n-type collector layer of an npn transistor, of thickness W and permittivity eps, is treated as one-dimensional and depleted. Its donors, of uniform density N, are fully ionised. Electrons cross it from the base edge (x = 0) to the subcollector edge (x = W) at constant velocity v. J is the magnitude of their current density, q the elementary charge and U the total junction voltage. The field is counted positive towards the base.

V is the lowest junction voltage during a switching event and D the voltage swing above it. N0 is the doping that just fully depletes the layer at voltage V without current. JK is the Kirk-limit current density for N0 and V, at which the field at the base edge vanishes; j is the current density divided by JK. Fm is the largest field for currents from zero to JK over the swing.
-/

open Real

namespace FieldChargeAndSlewingTimeOf

/-- The field in the collector layer changes with position x at the rate −(q·N − J/v)/eps. This is Poisson's equation for the net charge density q·N − J/v, with the field counted positive towards the base. -/
theorem field_gradient_satisfies_poisson (x W v eps q N J U : ℝ) (hx : 0 < x) (hW : 0 < W) (hv : 0 < v) (heps : 0 < eps)
    (hq : 0 < q) (hN : 0 < N) (hJ : 0 < J) (hU : 0 < U) :
    deriv (fun x ↦ U / W + (q * N - J / v) / eps * (W / 2 - x)) x = (-(q * N - J / v)) / eps := by
  have hder : HasDerivAt (fun x ↦ U / W + (q * N - J / v) / eps * (W / 2 - x)) _ x :=
    (((hasDerivAt_id' _).const_sub (W / 2)).const_mul ((q * N - J / v) / eps)).const_add (U / W)
  rw [hder.deriv]
  ring

/-- The Kirk-limit current density 4·eps·v·V/W² equals 2·q·N0·v, where N0 = 2·eps·V/(q·W²). -/
theorem kirk_current_density_from_doping (W V v eps q JK N0 : ℝ) (hW : 0 < W) (hV : 0 < V) (hv : 0 < v) (heps : 0 < eps)
    (hq : 0 < q) (eJK : JK = 4 * eps * v * V / W ^ 2) (eN0 : N0 = 2 * eps * V / (q * W ^ 2)) :
    JK = 2 * q * N0 * v := by
  subst eN0 eJK
  field_simp
  ring

/-- With doping N0 and current density j·JK, the field at the base edge is (U + (1 − 2·j)·V)/W. -/
theorem base_edge_field_at_fraction_of_kirk_current (W V v eps q U j JK N0 : ℝ) (hW : 0 < W) (hV : 0 < V) (hv : 0 < v) (heps : 0 < eps)
    (hq : 0 < q) (hU : 0 < U) (hj : 0 < j) (eJK : JK = 4 * eps * v * V / W ^ 2)
    (eN0 : N0 = 2 * eps * V / (q * W ^ 2)) :
    U / W + (q * N0 - j * JK / v) / eps * (W / 2 - 0) = (U + (1 - 2 * j) * V) / W := by
  subst eN0 eJK
  field_simp
  ring

/-- With doping N0 and current density j·JK, the field at the subcollector edge is (U − (1 − 2·j)·V)/W. -/
theorem subcollector_edge_field_at_fraction_of_kirk_current (W V v eps q U j JK N0 : ℝ) (hW : 0 < W) (hV : 0 < V) (hv : 0 < v) (heps : 0 < eps)
    (hq : 0 < q) (hU : 0 < U) (hj : 0 < j) (eJK : JK = 4 * eps * v * V / W ^ 2)
    (eN0 : N0 = 2 * eps * V / (q * W ^ 2)) :
    U / W + (q * N0 - j * JK / v) / eps * (W / 2 - W) = (U - (1 - 2 * j) * V) / W := by
  subst eN0 eJK
  field_simp
  ring

/-- At fixed current density, the derivative of eps times the base-edge field with respect to the junction voltage U is eps/W. This is the junction capacitance per area. -/
theorem junction_capacitance_per_area (W v eps q N J U : ℝ) (hW : 0 < W) (hv : 0 < v) (heps : 0 < eps) (hq : 0 < q)
    (hN : 0 < N) (hJ : 0 < J) (hU : 0 < U) :
    deriv (fun U ↦ eps * (U / W + (q * N - J / v) / eps * (W / 2 - 0))) U = eps / W := by
  have hder : HasDerivAt (fun U ↦ eps * (U / W + (q * N - J / v) / eps * (W / 2 - 0))) _ U :=
    (((hasDerivAt_id' _).div_const W).add_const ((q * N - J / v) / eps * (W / 2 - 0))).const_mul eps
  rw [hder.deriv]
  ring

/-- At fixed junction voltage, the derivative of eps times the base-edge field with respect to the current density J is −W/(2·v). Its magnitude is the collector delay. -/
theorem base_edge_charge_per_current (W v eps q N J U : ℝ) (hW : 0 < W) (hv : 0 < v) (heps : 0 < eps) (hq : 0 < q)
    (hN : 0 < N) (hJ : 0 < J) (hU : 0 < U) :
    deriv (fun J ↦ eps * (U / W + (q * N - J / v) / eps * (W / 2 - 0))) J = (-W) / (2 * v) := by
  have hder : HasDerivAt (fun J ↦ eps * (U / W + (q * N - J / v) / eps * (W / 2 - 0))) _ J :=
    ((((((hasDerivAt_id' _).div_const v).const_sub (q * N)).div_const eps).mul_const (W / 2 - 0)).const_add (U / W)).const_mul eps
  rw [hder.deriv]
  field_simp
  ring

/-- When the lowest voltage V is expressed through the peak field as (Fm·W − D)/2, the slewing time W·D/(4·v·V) takes the form D/(2·v·(Fm − D/W)), provided that the denominators are nonzero. -/
theorem slewing_time_in_terms_of_peak_field (W v D Fm : ℝ) (hW : 0 < W) (hv : 0 < v) (hD : 0 < D) (hFm : 0 < Fm)
    (hne : 4 * v * ((Fm * W - D) / 2) ≠ 0) (hne1 : 2 * v * (Fm - D / W) ≠ 0) :
    W * D / (4 * v * ((Fm * W - D) / 2)) = D / (2 * v * (Fm - D / W)) := by
  field_simp
  ring

end FieldChargeAndSlewingTimeOf
